import Mathlib

/-!
# Curie–Weiss temperature from ring exchange in a triangular Wigner crystal

Electrons in a pinned triangular Wigner crystal carry Nf flavours (2 for spin, 4 for spin and two valleys). For a real, flavour-independent Hamiltonian and weak tunnelling around rings of two, three and four sites, the effective Hamiltonian is

H = j2·ΣP₂ − j3·Σ(P₃+P₃⁻¹) + j4·Σ(P₄+P₄⁻¹).

Here Pₙ cyclically permutes flavours on a bond, triangle or rhombus, and j2, j3, j4 are the positive tunnelling amplitudes. The numbers c2, c3, c4 count these operators per site, including both senses of rotation for triangles and rhombi. The Curie–Weiss temperature θ is defined by the high-temperature flavour susceptibility χ ≈ 1/(k_B(T−θ)). The theorems are algebraic steps that take as given

k_Bθ = −Σₙ (−1)ⁿ·cₙ·n(n−1)·jₙ/Nfⁿ⁻¹.

Up to a constant, the three-ring terms can be rewritten as a shift of the pair coupling to j2−2·j3, plus −6·j3 times each triangle's projector onto antisymmetric flavour states.
-/

open Real

namespace CurieWeissTemperatureFromRingExchange

/-- With the triangular-lattice counts c2 = 3, c3 = 4 and c4 = 6, the ring sum for k_Bθ equals −(6/Nf)(j2 − 4·j3/Nf + 12·j4/Nf²). -/
theorem curie_weiss_ring_sum_on_triangular_lattice (j2 j3 j4 Nf c2 c3 c4 : ℝ) (hj2 : 0 < j2) (hj3 : 0 < j3) (hj4 : 0 < j4) (hNf : 0 < Nf)
    (ec2 : c2 = 3) (ec3 : c3 = 4) (ec4 : c4 = 6) :
    -(c2 * 2 * j2 / Nf - c3 * 6 * j3 / Nf ^ 2 + c4 * 12 * j4 / Nf ^ 3) = (-(6 / Nf)) * (j2 - 4 * j3 / Nf + 12 * j4 / Nf ^ 2) := by
  subst ec4 ec3 ec2
  ring

/-- The contribution −(6/Nf)(j2 − 2·j3) of the shifted pair coupling to k_Bθ and the projector contribution 12·j3·(2 − Nf)/Nf² add up to −(6/Nf)(j2 − 4·j3/Nf), the part of k_Bθ due to two- and three-site rings. -/
theorem effective_pair_plus_projector_eq_two_and_three_ring_contribution (j2 j3 Nf : ℝ) (hj2 : 0 < j2) (hj3 : 0 < j3) (hNf : 0 < Nf) :
    (-(6 / Nf)) * (j2 - 2 * j3) + 12 * j3 * (2 - Nf) / Nf ^ 2 = (-(6 / Nf)) * (j2 - 4 * j3 / Nf) := by
  field_simp
  ring

/-- The value j2 + 3·j4/4 of j3 at which θ vanishes for four flavours, minus the value (j2 + 3·j4)/2 at which it vanishes for two flavours, equals (3/4)(2·j2/3 − j4). -/
theorem difference_of_curie_weiss_sign_change_thresholds (j2 j4 : ℝ) (hj2 : 0 < j2) (hj4 : 0 < j4) :
    j2 + 3 * j4 / 4 - (j2 + 3 * j4) / 2 = 3 / 4 * (2 * j2 / 3 - j4) := by
  ring

end CurieWeissTemperatureFromRingExchange
